import Mathlib

/-!
# Orbital relaxation around a fractional core hole

A fraction q of an electron is removed from one core spin-orbital of a neutral atom. This orbital is held fixed while the others relax. Their displacement from the neutral-atom orbitals along one direction is x, and the x-dependent part of the energy is modelled as −g·q·x + k·x²/2. Here −g is the coefficient of the product q·x, and k is the force constant of the displacement.

D(q) is the relaxed total energy minus that of the neutral atom. The quadratic model is D(q) = a·q − b·q², and the cubic model adds c3·q³. The slope a at q = 0 is minus the orbital energy, −b is the coefficient of q², and c3 is that of q³. The relaxation energy is a − D(1), which equals b in the quadratic model.
-/

open Real

namespace OrbitalRelaxationAroundAFractionalCore

/-- The derivative of the model energy −g·q·x + k·x²/2 with respect to the orbital displacement x is zero at x = g·q/k. -/
theorem energy_stationary_at_relaxed_displacement (q g k : ℝ) (hq : 0 < q) (hg : 0 < g) (hk : 0 < k) :
    deriv (fun x ↦ (-g) * q * x + k * x ^ 2 / 2) (g * q / k) = 0 := by
  have hder : HasDerivAt (fun x ↦ (-g) * q * x + k * x ^ 2 / 2) _ (g * q / k) :=
    ((hasDerivAt_id' _).const_mul ((-g) * q)).fun_add ((((hasDerivAt_id' _).fun_pow 2).const_mul k).div_const 2)
  rw [hder.deriv]
  grind

/-- At the displacement x = g·q/k, the x-dependent part of the model energy equals −g²·q²/(2k). -/
theorem energy_change_at_relaxed_displacement (q g k : ℝ) (hq : 0 < q) (hg : 0 < g) (hk : 0 < k) :
    (-g) * q * (g * q / k) + k * (g * q / k) ^ 2 / 2 = (-g ^ 2) * q ^ 2 / (2 * k) := by
  field_simp
  ring

/-- In the quadratic model, the relaxation energy is a combination of the total energies at hole charges q, 1 and 0, with the coefficients 1/(q(1 − q)), −1/(1 − q) and −1/q. The squares of these coefficients add up to 2(1 − s)/s², where s = q(1 − q). -/
theorem sum_of_squared_coefficients_for_relaxation_energy (q : ℝ) (hq : 0 < q) (hne : q * (1 - q) ≠ 0) (hne1 : 1 - q ≠ 0)
    (hne2 : (q * (1 - q)) ^ 2 ≠ 0) :
    (1 / (q * (1 - q))) ^ 2 + (1 / (1 - q)) ^ 2 + (1 / q) ^ 2 = 2 * (1 - q * (1 - q)) / (q * (1 - q)) ^ 2 := by
  field_simp
  ring

/-- In the quadratic model, D(1/4) equals 3/4 of D(1/2) minus 1/8 of D(1). -/
theorem quarter_hole_energy_from_half_and_full_hole (a b : ℝ) (ha : 0 < a) (hb : 0 < b) :
    a * (1 / 4) - b * (1 / 4) ^ 2 = 3 * (a * (1 / 2) - b * (1 / 2) ^ 2) / 4 - (a * 1 - b * 1 ^ 2) / 8 := by
  ring

/-- In the cubic model, (32/3)·D(1/4) − 4·D(1/2) − (2/3)·D(1) equals the relaxation energy, written as the derivative of D with respect to q at q = 0 minus D(1). -/
theorem relaxation_energy_from_three_hole_charges_in_cubic_model (a b c3 : ℝ) (ha : 0 < a) (hb : 0 < b) (hc3 : 0 < c3) :
    32 * (a * (1 / 4) - b * (1 / 4) ^ 2 + c3 * (1 / 4) ^ 3) / 3 - 4 * (a * (1 / 2) - b * (1 / 2) ^ 2 + c3 * (1 / 2) ^ 3) - 2 * (a * 1 - b * 1 ^ 2 + c3 * 1 ^ 3) / 3 = deriv (fun q ↦ a * q - b * q ^ 2 + c3 * q ^ 3) 0 - (a * 1 - b * 1 ^ 2 + c3 * 1 ^ 3) := by
  have hder : HasDerivAt (fun q ↦ a * q - b * q ^ 2 + c3 * q ^ 3) _ 0 :=
    (((hasDerivAt_id' _).const_mul a).fun_sub (((hasDerivAt_id' _).fun_pow 2).const_mul b)).fun_add (((hasDerivAt_id' _).fun_pow 3).const_mul c3)
  rw [hder.deriv]
  ring

end OrbitalRelaxationAroundAFractionalCore
